import Mathlib

/-!
# Wrinkling of a gold film on an incompressible elastomer

A (111) gold film of thickness h, bonded to an incompressible elastic half-space z < 0 with shear modulus Gs, is compressed along x. In cube axes, (a1, a2, a3) and (b1, b2, b3) are perpendicular unit vectors in the (111) plane, rotated by the angle th from [1,−1,0] and [1,1,−2].

A wrinkle A·cos(kx) has amplitude A and wavenumber k. The substrate displacements are taken as u_x = A·kz·exp(kz)·sin(kx) and u_z = A·(1−kz)·exp(kz)·cos(kx), with pressure p = −2·Gs·k·A·exp(kz)·cos(kx).

The thin-plate threshold strain for wrinkling is taken as q²/12 + R/(2q), where q = kh and R is the substrate-to-film ratio of plane-strain moduli. Its minimum, the critical strain qc²/4, lies at q = qc, with R = qc³/3. The ratio r = qc/q is the wavelength divided by the critical wavelength.
-/

open Real

namespace WrinklingOfAGoldFilmOn

/-- For the perpendicular unit vectors a and b in the (111) plane, the sum Σ aᵢ³bᵢ over the cube axes is zero at every angle th. -/
theorem sum_a_cubed_times_b_vanishes_in_111_plane (th a1 a2 a3 b1 b2 b3 : ℝ) (ea1 : a1 = cos th / √2 + sin th / √6)
    (ea2 : a2 = (-cos th) / √2 + sin th / √6) (ea3 : a3 = (-2) * sin th / √6)
    (eb1 : b1 = (-sin th) / √2 + cos th / √6) (eb2 : b2 = sin th / √2 + cos th / √6)
    (eb3 : b3 = (-2) * cos th / √6) :
    a1 ^ 3 * b1 + a2 ^ 3 * b2 + a3 ^ 3 * b3 = 0 := by
  subst eb3 eb2 eb1 ea3 ea2 ea1
  grind

/-- The substrate displacement has zero divergence: ∂u_x/∂x + ∂u_z/∂z = 0 at every point. -/
theorem substrate_displacement_is_divergence_free (x z A k : ℝ) (hA : 0 < A) (hk : 0 < k) :
    deriv (fun x ↦ A * k * z * exp (k * z) * sin (k * x)) x + deriv (fun z ↦ A * (1 - k * z) * exp (k * z) * cos (k * x)) z = 0 := by
  have hder1 : HasDerivAt (fun x ↦ A * k * z * exp (k * z) * sin (k * x)) _ x :=
    ((hasDerivAt_id' _).const_mul k).sin.const_mul (A * k * z * exp (k * z))
  have hder2 : HasDerivAt (fun z ↦ A * (1 - k * z) * exp (k * z) * cos (k * x)) _ z :=
    (((((hasDerivAt_id' _).const_mul k).const_sub 1).const_mul A).fun_mul ((hasDerivAt_id' _).const_mul k).exp).mul_const (cos (k * x))
  rw [hder1.deriv, hder2.deriv]
  ring

/-- The shear strain of the substrate vanishes at its surface: ∂u_x/∂z + ∂u_z/∂x = 0 at z = 0. -/
theorem surface_shear_strain_vanishes (x A k : ℝ) (hA : 0 < A) (hk : 0 < k) :
    deriv (fun z ↦ A * k * z * exp (k * z) * sin (k * x)) 0 + deriv (fun x ↦ A * (1 - k * 0) * exp (k * 0) * cos (k * x)) x = 0 := by
  have hder1 : HasDerivAt (fun z ↦ A * k * z * exp (k * z) * sin (k * x)) _ 0 :=
    (((hasDerivAt_id' _).const_mul (A * k)).fun_mul ((hasDerivAt_id' _).const_mul k).exp).mul_const (sin (k * x))
  have hder2 : HasDerivAt (fun x ↦ A * (1 - k * 0) * exp (k * 0) * cos (k * x)) _ x :=
    ((hasDerivAt_id' _).const_mul k).cos.const_mul (A * (1 - k * 0) * exp (k * 0))
  rw [hder1.deriv, hder2.deriv]
  ring

/-- At the surface z = 0, the normal stress −p + 2·Gs·∂u_z/∂z equals 2·Gs·k times the deflection A·cos(kx). -/
theorem surface_normal_stress_proportional_to_deflection (x A k Gs : ℝ) (hA : 0 < A) (hk : 0 < k) (hGs : 0 < Gs) :
    (-((-2) * Gs * k * A * exp (k * 0) * cos (k * x))) + 2 * Gs * deriv (fun z ↦ A * (1 - k * z) * exp (k * z) * cos (k * x)) 0 = 2 * Gs * k * A * cos (k * x) := by
  have hder : HasDerivAt (fun z ↦ A * (1 - k * z) * exp (k * z) * cos (k * x)) _ 0 :=
    (((((hasDerivAt_id' _).const_mul k).const_sub 1).const_mul A).fun_mul ((hasDerivAt_id' _).const_mul k).exp).mul_const (cos (k * x))
  rw [hder.deriv]
  norm_num

/-- With q = qc/r and R = qc³/3, the threshold strain q²/12 + R/(2q) equals one third of the critical strain qc²/4, multiplied by 1/r² + 2r. -/
theorem threshold_strain_in_terms_of_wavelength_ratio (r qc : ℝ) (hr : 0 < r) (hqc : 0 < qc) :
    (qc / r) ^ 2 / 12 + qc ^ 3 / 3 * r / (2 * qc) = qc ^ 2 / 4 / 3 * (1 / r ^ 2 + 2 * r) := by
  field_simp
  ring

end WrinklingOfAGoldFilmOn
